import Mathlib

/-!
# Sensitivity of the local edge roughness of resist pillars to the placement and shape terms

The edge radius of a resist pillar deviates from the ensemble mean by a common offset plus independent, rotationally invariant local roughness. The local roughness has covariance v(1 − q²)/(1 − 2q cos φ + q²) at angular separation φ, with 0 < q < 1, so angular mode n ≥ 1 has variance 2vqⁿ at a fixed angle.

The symbol p1 is the placement term 2vq, which to first order in the roughness is the variance of one centroid coordinate. The symbol h1 is the shape term 2vq²/(1 − q), the summed variance of the modes n ≥ 2. Both are positive squared lengths. Solving for v, the local contribution to the variance of a pillar's mean radius, gives v = p1(h1 + p1)/(2·h1). The theorems differentiate the total local roughness variance U = v + p1 + h1 = p1(h1 + p1)/(2·h1) + p1 + h1.
-/

open Real

namespace SensitivityOfTheLocalEdgeRoughness

/-- At fixed shape term h1, the derivative of the local roughness variance U with respect to the placement term p1 is 3/2 + p1/h1, for positive p1 and h1. -/
theorem local_roughness_variance_deriv_wrt_placement (p1 h1 : ℝ) (hp1 : 0 < p1) (hh1 : 0 < h1) :
    deriv (fun p1 ↦ p1 * (h1 + p1) / (2 * h1) + p1 + h1) p1 = 3 / 2 + p1 / h1 := by
  have hder : HasDerivAt (fun p1 ↦ p1 * (h1 + p1) / (2 * h1) + p1 + h1) _ p1 :=
    ((((hasDerivAt_id' _).fun_mul ((hasDerivAt_id' _).const_add h1)).div_const (2 * h1)).fun_add (hasDerivAt_id' _)).add_const h1
  rw [hder.deriv]
  field_simp
  ring

/-- At fixed placement term p1, the derivative of the local roughness variance U with respect to the shape term h1 is 1 − (p1/h1)²/2, for positive p1 and h1. -/
theorem local_roughness_variance_deriv_wrt_shape (p1 h1 : ℝ) (hp1 : 0 < p1) (hh1 : 0 < h1) :
    deriv (fun h1 ↦ p1 * (h1 + p1) / (2 * h1) + p1 + h1) h1 = 1 - (p1 / h1) ^ 2 / 2 := by
  have hder : HasDerivAt (fun h1 ↦ p1 * (h1 + p1) / (2 * h1) + p1 + h1) _ h1 :=
    (((((hasDerivAt_id' _).add_const p1).const_mul p1).fun_div ((hasDerivAt_id' _).const_mul 2) (by positivity)).add_const p1).fun_add (hasDerivAt_id' _)
  rw [hder.deriv]
  ring

end SensitivityOfTheLocalEdgeRoughness
